import Mathlib

/-!
# Ideal quantum gases: the one-body density matrix at small fugacity and the slope of the thermal photon occupation

An ideal gas is in grand canonical equilibrium at temperature T and fugacity z; eta is +1 for bosons and −1 for fermions. With gₛ internal states, its pair correlation is g = 1 + (eta/gₛ)|γ|², where γ(r) = G₁(r)/G₁(0) is the normalised one-body density matrix. For massive particles in infinite volume and z < 1, G₁ is proportional to the sum over p ≥ 1 of eta^(p−1) z^p exp(−πy²/p)/p^(3/2). Here, and in the first theorem, y = r/λ is the distance r in units of the thermal wavelength λ.

In the second theorem, y = hν/(k_B T) is instead the photon energy at frequency ν in units of the thermal energy. A mode of black-body light has the Bose–Einstein occupation n_B = 1/(exp(y) − 1). The series for G₁ and the form of n_B are taken as given.
-/

open Real

namespace IdealQuantumGasesTheOneBody

/-- With the series for G₁(r) and G₁(0) each cut after two terms and a common factor z cancelled, the ratio γ has the derivative eta·(exp(−πy²/2) − exp(−πy²))/2^(3/2) with respect to the fugacity z at z = 0, for y = r/λ > 0. -/
theorem two_term_density_matrix_fugacity_derivative_at_zero (y eta : ℝ) (hy : 0 < y) (hne : 1 + eta * 0 / (√2) ^ 3 ≠ 0) :
    deriv (fun z ↦ (exp ((-π) * y ^ 2) + eta * z * exp ((-π) * y ^ 2 / 2) / (√2) ^ 3) / (1 + eta * z / (√2) ^ 3)) 0 = eta * (exp ((-π) * y ^ 2 / 2) - exp ((-π) * y ^ 2)) / (√2) ^ 3 := by
  have hder : HasDerivAt (fun z ↦ (exp ((-π) * y ^ 2) + eta * z * exp ((-π) * y ^ 2 / 2) / (√2) ^ 3) / (1 + eta * z / (√2) ^ 3)) _ 0 :=
    (((((hasDerivAt_id' _).const_mul eta).mul_const (exp ((-π) * y ^ 2 / 2))).div_const ((√2) ^ 3)).const_add (exp ((-π) * y ^ 2))).fun_div ((((hasDerivAt_id' _).const_mul eta).div_const ((√2) ^ 3)).const_add 1) (by positivity)
  rw [hder.deriv]
  ring

/-- For y = hν/(k_B T) > 0, the photon occupation n_B = 1/(exp(y) − 1) satisfies −d(ln n_B)/dy = 1 + n_B. -/
theorem neg_log_derivative_of_bose_occupation (y : ℝ) (hy : 0 < y) (hne : exp y - 1 ≠ 0) :
    -deriv (fun y ↦ log (1 / (exp y - 1))) y = 1 + 1 / (exp y - 1) := by
  have hder : HasDerivAt (fun y ↦ log (1 / (exp y - 1))) _ y :=
    ((hasDerivAt_const _ 1).fun_div ((hasDerivAt_id' _).exp.sub_const 1) hne).log (by positivity)
  rw [hder.deriv]
  field_simp
  ring

end IdealQuantumGasesTheOneBody
